import Mathlib

/-!
# Heat loss at a self-heated crystallisation front

A self-heated crystallisation front moves steadily through an amorphous film at speed v ∝ exp(−Es/T_f), with T_f its temperature and Es the activation energy over Boltzmann's constant. The excess temperature θ over the surroundings obeys Dd·θ″ + v·θ′ − bb·θ + v·ΔT·δ(ξ) = 0, with ξ the distance ahead of the front, Dd the thermal diffusivity, bb the heat-loss rate and ΔT the loss-free temperature rise. θ varies as exp(lm·ξ) ahead and exp(lp·ξ) behind, and S = √(v² + 4·bb·Dd).

Ts is the loss-free front temperature, gs = ΔT/Ts, and qs = (Ts − T_f)/ΔT is the fractional cooling. The speed's temperature sensitivity is Z = Es·gs/Ts; eps = 1/Z and p = Z·qs. With v_ad the loss-free speed, steady fronts have the scaled loss β = 4Z·bb·Dd/v_ad² = Z[(1 − qs)⁻² − 1]·exp(−2Z·qs/(1 − gs·qs)).
-/

open Real

namespace HeatLossAtASelfHeated

/-- With the exponents lm = (−v − S)/(2·Dd) and lp = (−v + S)/(2·Dd), the front value θ/ΔT = v/S satisfies the jump condition at the heat source: Dd times the jump in the gradient of θ/ΔT equals −v. -/
theorem front_temperature_satisfies_gradient_jump (v Dd bb S lm lp : ℝ) (hv : 0 < v) (hDd : 0 < Dd) (hbb : 0 < bb)
    (eS : S = √(v ^ 2 + 4 * bb * Dd)) (elm : lm = ((-v) - S) / (2 * Dd))
    (elp : lp = ((-v) + S) / (2 * Dd)) :
    Dd * (lm - lp) * v / S = -v := by
  subst elp elm eS
  field_simp
  ring

/-- At the front temperature T_f = Ts − qs·gs·Ts, the Arrhenius exponent Es·(1/T_f − 1/Ts) equals Z·qs/(1 − gs·qs), where Z = Es·gs/Ts. -/
theorem arrhenius_exponent_in_scaled_form (Es Ts gs qs : ℝ) (hEs : 0 < Es) (hTs : 0 < Ts) (hgs : 0 < gs) (hqs : 0 < qs)
    (hne : Ts - qs * gs * Ts ≠ 0) (hne1 : 1 - gs * qs ≠ 0) :
    Es * (1 / (Ts - qs * gs * Ts) - 1 / Ts) = Es * gs / Ts * qs / (1 - gs * qs) := by
  grind

/-- The prefactor Z[(1 − p/Z)⁻² − 1] of the scaled loss, written with eps = 1/Z, equals (2p − p²·eps)/(1 − p·eps)². -/
theorem loss_prefactor_in_inverse_sensitivity (p eps : ℝ) (hp : 0 < p) (heps : 0 < eps) (hne : (1 - p * eps) ^ 2 ≠ 0) :
    (1 / (1 - p * eps) ^ 2 - 1) / eps = (2 * p - p ^ 2 * eps) / (1 - p * eps) ^ 2 := by
  grind

/-- At fixed p and gs, the derivative of the scaled loss β = (2p − p²·eps)/(1 − p·eps)²·exp(−2p/(1 − gs·p·eps)) with respect to eps, taken at eps = 0, is 2p·exp(−2p)·(3p/2 − 2·gs·p²). -/
theorem scaled_loss_first_order_coefficient (p gs : ℝ) (hp : 0 < p) (hgs : 0 < gs) (hne : (1 - p * 0) ^ 2 ≠ 0)
    (hne1 : 1 - gs * p * 0 ≠ 0) :
    deriv (fun eps ↦ (2 * p - p ^ 2 * eps) / (1 - p * eps) ^ 2 * exp ((-2) * p / (1 - gs * p * eps))) 0 = 2 * p * exp ((-2) * p) * (3 * p / 2 - 2 * gs * p ^ 2) := by
  have hder : HasDerivAt (fun eps ↦ (2 * p - p ^ 2 * eps) / (1 - p * eps) ^ 2 * exp ((-2) * p / (1 - gs * p * eps))) _ 0 :=
    ((((hasDerivAt_id' _).const_mul (p ^ 2)).const_sub (2 * p)).fun_div ((((hasDerivAt_id' _).const_mul p).const_sub 1).fun_pow 2) (by positivity)).fun_mul ((hasDerivAt_const _ ((-2) * p)).fun_div (((hasDerivAt_id' _).const_mul (gs * p)).const_sub 1) (by positivity)).exp
  rw [hder.deriv]
  ring

end HeatLossAtASelfHeated
